import Mathlib

/-!
# Transition frequencies and selective population transfer for a quadrupolar nucleus

A nucleus of half-integer spin I ≥ 3/2 in a strong magnetic field has Larmor frequency ω₀ and first-order quadrupole splitting ω_Q; w = ω_Q/ω₀. In units of ħω₀, the level with magnetic quantum number m has energy −m + w·m²/2, up to a constant common to all levels. In the first theorem, z labels the transition between m = z − 1/2 and m = z + 1/2.

A selective radio-frequency pulse acts only on the two levels of one transition, which have populations pa and pb and no coherence beforehand. In the second theorem, z is the transfer fraction sin²(θ/2) of a pulse with flip angle θ, and the populations afterwards are taken to be (1 − z)·pa + z·pb and z·pa + (1 − z)·pb. The theorems are algebraic identities, stated for positive w, z, pa and pb.
-/

open Real

namespace TransitionFrequenciesAndSelectivePopulationTransfer

/-- In units of ħω₀, the energy of level m = z − 1/2 minus that of level m = z + 1/2 is 1 − z·w, corresponding to the transition frequency ω₀ − z·ω_Q. -/
theorem adjacent_level_energy_gap (w z : ℝ) (hw : 0 < w) (hz : 0 < z) :
    (-(z - 1 / 2)) + w * (z - 1 / 2) ^ 2 / 2 - ((-(z + 1 / 2)) + w * (z + 1 / 2) ^ 2 / 2) = 1 - z * w := by
  ring

/-- A selective pulse with transfer fraction z changes the sum of the squares of the two populations by −2z(1 − z)(pb − pa)². -/
theorem change_in_sum_of_squared_populations (pa pb z : ℝ) (hpa : 0 < pa) (hpb : 0 < pb) (hz : 0 < z) :
    ((1 - z) * pa + z * pb) ^ 2 + (z * pa + (1 - z) * pb) ^ 2 - pa ^ 2 - pb ^ 2 = (-2) * z * (1 - z) * (pb - pa) ^ 2 := by
  ring

end TransitionFrequenciesAndSelectivePopulationTransfer
